import Mathlib

/-!
# Minimal-basis H₂: the ionization-energy shift and the long-distance configuration gap

H₂ is described with one 1s function (exponent 1 per bohr) on each nucleus A, B; energies are in hartree. Ks is the exchange integral between the bonding (1) and antibonding (2) orbitals. Ds is a gap: the orbital-energy difference ε₂−ε₁ in the second-order Dyson equation, or Δ, half the energy separation of the two closed-shell determinants, in full configuration interaction. With Ss = √(Ds²+Ks²), the ionization energy exceeds the Koopmans value by Ss−Ds, and ns = (1−Ds/Ss)/2 is the weight missing from the main ionization pole.

Here Δ = g+c, with g = h₂₂−h₁₁ (one-electron energies) and c = (J₂₂−J₁₁)/2 (Coulomb integrals). Further, x is the internuclear distance in bohr, sx the overlap, kx the attraction integral ⟨A|1/r_B|B⟩, and U0 the repulsion integral (AA|AA). The long-distance forms of g and c, to first order in exp(−x), are taken as given; Dasx is that of Δ.
-/

open Real

namespace MinimalBasisHTheIonizationEnergy

/-- For a positive gap Ds and a fixed positive exchange integral Ks, the derivative of the ionization-energy shift √(Ds² + Ks²) − Ds with respect to Ds is −2·ns, minus twice the weight missing from the main pole. -/
theorem ionization_shift_gap_derivative_eq_neg_two_weight (Ks Ds Ss ns : ℝ) (hKs : 0 < Ks) (hDs : 0 < Ds) (eSs : Ss = √(Ds ^ 2 + Ks ^ 2))
    (ens : ns = (1 - Ds / Ss) / 2) :
    deriv (fun Ds ↦ √(Ds ^ 2 + Ks ^ 2) - Ds) Ds = (-2) * ns := by
  subst ens eSs
  have hder : HasDerivAt (fun Ds ↦ √(Ds ^ 2 + Ks ^ 2) - Ds) _ Ds :=
    ((((hasDerivAt_id' _).fun_pow 2).add_const (Ks ^ 2)).sqrt (by positivity)).fun_sub (hasDerivAt_id' _)
  rw [hder.deriv]
  ring

/-- For x > 0, with the 1s integrals inserted, the long-distance forms 2(kx − sx/x) of g and sx·(U0 + 1/x) − 2·exp(−x)·(x + 1/8 + 5/(16x)) of c add up to Dasx = exp(−x)·(5x²/24 + 7x/24 + 11/8 − 13/(8x)). -/
theorem long_distance_forms_of_g_and_c_sum_to_gap_form (x Dasx U0 kx sx : ℝ) (hx : 0 < x)
    (eDasx : Dasx = exp (-x) * (5 * x ^ 2 / 24 + 7 * x / 24 + 11 / 8 - 13 / (8 * x)))
    (eU0 : U0 = 5 / 8) (ekx : kx = exp (-x) * (1 + x))
    (esx : sx = exp (-x) * (1 + x + x ^ 2 / 3)) :
    2 * (kx - sx / x) + sx * (U0 + 1 / x) - 2 * (exp (-x) * (x + 1 / 8 + 5 / (16 * x))) = Dasx := by
  subst esx ekx eU0 eDasx
  field_simp
  ring

end MinimalBasisHTheIonizationEnergy
